import Mathlib

/-!
# Lindemann–Hinshelwood fall-off with a spread of decay rates

A precursor dilute in a bath gas decomposes from energised levels; strong collisions and a steady state are assumed. Ms is the bath-gas concentration, Zs the energy-independent collision rate coefficient, and w = Zs·Ms the collision frequency. Ps ≪ 1 is the equilibrium fraction of energised molecules, kk the decay rate of one energised level, and kb the Boltzmann mean of these rates. The unimolecular rate coefficient sums φ(kk) = w·kk/(w+kk) over energised levels, weighted by their Boltzmann probabilities. Its high- and low-pressure limits are k∞ = Ps·kb and k₀·Ms, with k₀ = Zs·Ps. Giving every energised level the rate kb yields the Lindemann–Hinshelwood coefficient kL = Ps·φ(kb) = k∞·y/(1+y), where y = w/kb is the reduced pressure. To lowest order, a spread of rates lowers the coefficient by the fraction v·y/(1+y)², where v is their variance divided by kb².
-/

open Real

namespace LindemannHinshelwoodFallOffWithA

/-- The Lindemann–Hinshelwood coefficient Ps·φ(kb), at collision frequency Zs·Ms, equals k∞·k₀·Ms/(k∞ + k₀·Ms), with k∞ = Ps·kb and k₀ = Zs·Ps. -/
theorem lindemann_rate_in_terms_of_pressure_limits (kb Zs Ms Ps : ℝ) (hkb : 0 < kb) (hZs : 0 < Zs) (hMs : 0 < Ms) (hPs : 0 < Ps) :
    Ps * Zs * Ms * kb / (Zs * Ms + kb) = Ps * kb * (Zs * Ps) * Ms / (Ps * kb + Zs * Ps * Ms) := by
  field_simp
  ring

/-- At the bath-gas concentration Ms = k∞/k₀, the Lindemann–Hinshelwood coefficient equals half the high-pressure limit k∞. -/
theorem lindemann_rate_is_half_limit_at_crossover_concentration (kb Zs Ps : ℝ) (hkb : 0 < kb) (hZs : 0 < Zs) (hPs : 0 < Ps) :
    Ps * Zs * (Ps * kb / (Zs * Ps)) * kb / (Zs * (Ps * kb / (Zs * Ps)) + kb) = Ps * kb / 2 := by
  field_simp
  ring

/-- A level's effective rate φ(kk) equals φ(kb), plus the linear term w²(kk − kb)/(w + kb)², minus the exact remainder w²(kk − kb)²/((w + kb)²(w + kk)). -/
theorem level_rate_expansion_about_mean_with_exact_remainder (w kk kb : ℝ) (hw : 0 < w) (hkk : 0 < kk) (hkb : 0 < kb) :
    w * kk / (w + kk) = w * kb / (w + kb) + w ^ 2 * (kk - kb) / (w + kb) ^ 2 - w ^ 2 * (kk - kb) ^ 2 / ((w + kb) ^ 2 * (w + kk)) := by
  field_simp
  ring

/-- The factor y/(1 + y)² in the lowest-order variance correction has the derivative (1 − y)/(1 + y)³ with respect to the reduced pressure y. -/
theorem derivative_of_variance_correction_factor (y : ℝ) (hy : 0 < y) :
    deriv (fun y ↦ y / (1 + y) ^ 2) y = (1 - y) / (1 + y) ^ 3 := by
  have hder : HasDerivAt (fun y ↦ y / (1 + y) ^ 2) _ y :=
    (hasDerivAt_id' _).fun_div (((hasDerivAt_id' _).const_add 1).fun_pow 2) (by positivity)
  rw [hder.deriv]
  field_simp
  ring

/-- At fixed decay rate kk, the collision frequency w times the derivative of φ(kk) with respect to w equals w·kk²/(w + kk)². -/
theorem level_rate_sensitivity_to_collision_frequency (w kk : ℝ) (hw : 0 < w) (hkk : 0 < kk) :
    w * deriv (fun w ↦ w * kk / (w + kk)) w = w * kk ^ 2 / (w + kk) ^ 2 := by
  have hder : HasDerivAt (fun w ↦ w * kk / (w + kk)) _ w :=
    ((hasDerivAt_id' _).mul_const kk).fun_div ((hasDerivAt_id' _).add_const kk) (by positivity)
  rw [hder.deriv]
  ring

/-- For a single energised species, the logarithmic derivative of kL/k∞ = y/(1 + y) with respect to the reduced pressure, y·d ln(kL/k∞)/dy, equals 1/(1 + y). -/
theorem lindemann_logarithmic_pressure_sensitivity (y : ℝ) (hy : 0 < y) :
    y * deriv (fun y ↦ log (y / (1 + y))) y = 1 / (1 + y) := by
  have hder : HasDerivAt (fun y ↦ log (y / (1 + y))) _ y :=
    ((hasDerivAt_id' _).fun_div ((hasDerivAt_id' _).const_add 1) (by positivity)).log (by positivity)
  rw [hder.deriv]
  field_simp
  ring

end LindemannHinshelwoodFallOffWithA
